import Mathlib

/-!
# Error of a transistor lifetime extrapolated from two threshold-shift readings

The threshold shift of a stressed pixel transistor follows a power law in time, so its logarithm is a straight line in log time x: aa + b0·x, with exponent b0 > 0. Two readings, at x = m0 − d0 and x = m0 + d0 with d0 > 0, give the log shifts zl and zr, with errors ea and eb. The line through them is extended to the log shift Lf that counts as failure. The true line reaches Lf at x = m0 + D0, with D0 > 0. The extrapolated minus the true log lifetime is dev; it is called dpp when both errors are +sg and dmm when both are −sg, with sg > 0. Its derivatives with respect to ea and eb, at zero errors, are ga and gb. The extrapolation ratio is rh0 = (D0 − d0)/(2·d0).
-/

open Real

namespace ErrorOfATransistorLifetimeExtrapolated

/-- The error of the extrapolated log lifetime is minus the sum of the mean reading error and D0 times the slope error, divided by the fitted slope. This holds exactly whenever the fitted slope is not zero. -/
theorem log_lifetime_error_from_two_readings (b0 d0 D0 aa m0 ea eb Lf zl zr dev : ℝ) (hb0 : 0 < b0) (hd0 : 0 < d0) (hD0 : 0 < D0)
    (hne : zr - zl ≠ 0) (hne1 : b0 + (eb - ea) / (2 * d0) ≠ 0)
    (eLf : Lf = aa + b0 * (m0 + D0)) (ezl : zl = aa + b0 * (m0 - d0) + ea)
    (ezr : zr = aa + b0 * (m0 + d0) + eb)
    (edev : dev = m0 - d0 + 2 * d0 * (Lf - zl) / (zr - zl) - m0 - D0) :
    dev = (-((ea + eb) / 2 + D0 * (eb - ea) / (2 * d0))) / (b0 + (eb - ea) / (2 * d0)) := by
  subst edev ezr ezl eLf
  grind

/-- If both log shifts are read too high by sg, the extrapolated log lifetime is too short by sg/b0. -/
theorem log_lifetime_error_both_readings_high (sg b0 d0 D0 aa m0 dpp : ℝ) (hsg : 0 < sg) (hb0 : 0 < b0) (hd0 : 0 < d0) (hD0 : 0 < D0)
    (hne : aa + b0 * (m0 + d0) + sg - (aa + b0 * (m0 - d0) + sg) ≠ 0)
    (edpp : dpp = m0 - d0 + 2 * d0 * (aa + b0 * (m0 + D0) - (aa + b0 * (m0 - d0) + sg)) / (aa + b0 * (m0 + d0) + sg - (aa + b0 * (m0 - d0) + sg)) - m0 - D0) :
    dpp = (-sg) / b0 := by
  subst edpp
  grind

/-- If both log shifts are read too low by sg, the extrapolated log lifetime is too long by sg/b0. -/
theorem log_lifetime_error_both_readings_low (sg b0 d0 D0 aa m0 dmm : ℝ) (hsg : 0 < sg) (hb0 : 0 < b0) (hd0 : 0 < d0) (hD0 : 0 < D0)
    (hne : aa + b0 * (m0 + d0) + (-sg) - (aa + b0 * (m0 - d0) + (-sg)) ≠ 0)
    (edmm : dmm = m0 - d0 + 2 * d0 * (aa + b0 * (m0 + D0) - (aa + b0 * (m0 - d0) + (-sg))) / (aa + b0 * (m0 + d0) + (-sg) - (aa + b0 * (m0 - d0) + (-sg))) - m0 - D0) :
    dmm = sg / b0 := by
  subst edmm
  grind

/-- At zero errors, the derivative of the log lifetime error with respect to the error of the first reading is the extrapolation ratio divided by the power-law exponent. -/
theorem log_lifetime_sensitivity_to_first_reading (b0 d0 D0 aa m0 ga rh0 : ℝ) (hb0 : 0 < b0) (hd0 : 0 < d0) (hD0 : 0 < D0)
    (hne : aa + b0 * (m0 + d0) + 0 - (aa + b0 * (m0 - d0) + 0) ≠ 0)
    (ega : ga = deriv (fun ea ↦ m0 - d0 + 2 * d0 * (aa + b0 * (m0 + D0) - (aa + b0 * (m0 - d0) + ea)) / (aa + b0 * (m0 + d0) + 0 - (aa + b0 * (m0 - d0) + ea)) - m0 - D0) 0)
    (erh0 : rh0 = (D0 - d0) / (2 * d0)) :
    ga = rh0 / b0 := by
  subst erh0 ega
  have hder : HasDerivAt (fun ea ↦ m0 - d0 + 2 * d0 * (aa + b0 * (m0 + D0) - (aa + b0 * (m0 - d0) + ea)) / (aa + b0 * (m0 + d0) + 0 - (aa + b0 * (m0 - d0) + ea)) - m0 - D0) _ 0 :=
    (((((((hasDerivAt_id' _).const_add (aa + b0 * (m0 - d0))).const_sub (aa + b0 * (m0 + D0))).const_mul (2 * d0)).fun_div (((hasDerivAt_id' _).const_add (aa + b0 * (m0 - d0))).const_sub (aa + b0 * (m0 + d0) + 0)) (by positivity)).const_add (m0 - d0)).sub_const m0).sub_const D0
  rw [hder.deriv]
  field_simp
  ring

/-- At zero errors, the derivative of the log lifetime error with respect to the error of the last reading is minus the sum of one and the extrapolation ratio, divided by the power-law exponent. -/
theorem log_lifetime_sensitivity_to_last_reading (b0 d0 D0 aa m0 gb rh0 : ℝ) (hb0 : 0 < b0) (hd0 : 0 < d0) (hD0 : 0 < D0)
    (hne : aa + b0 * (m0 + d0) + 0 - (aa + b0 * (m0 - d0) + 0) ≠ 0)
    (egb : gb = deriv (fun eb ↦ m0 - d0 + 2 * d0 * (aa + b0 * (m0 + D0) - (aa + b0 * (m0 - d0) + 0)) / (aa + b0 * (m0 + d0) + eb - (aa + b0 * (m0 - d0) + 0)) - m0 - D0) 0)
    (erh0 : rh0 = (D0 - d0) / (2 * d0)) :
    gb = (-(1 + rh0)) / b0 := by
  subst erh0 egb
  have hder : HasDerivAt (fun eb ↦ m0 - d0 + 2 * d0 * (aa + b0 * (m0 + D0) - (aa + b0 * (m0 - d0) + 0)) / (aa + b0 * (m0 + d0) + eb - (aa + b0 * (m0 - d0) + 0)) - m0 - D0) _ 0 :=
    ((((hasDerivAt_const _ (2 * d0 * (aa + b0 * (m0 + D0) - (aa + b0 * (m0 - d0) + 0)))).fun_div (((hasDerivAt_id' _).const_add (aa + b0 * (m0 + d0))).sub_const (aa + b0 * (m0 - d0) + 0)) (by positivity)).const_add (m0 - d0)).sub_const m0).sub_const D0
  rw [hder.deriv]
  field_simp
  ring

end ErrorOfATransistorLifetimeExtrapolated
